import Mathlib

/-!
# Decay of domain displacements in a block copolymer on guiding stripes

A block copolymer film lies on an infinite periodic row of parallel guiding stripes, one per copolymer period. Each stripe pins the domain above it harmonically with stiffness g, and neighbouring domains are coupled harmonically with stiffness k. If a single stripe is misplaced, the domains are displaced, and the displacement decreases by a constant factor from each domain to the next on either side of that stripe.

In the theorems, r = k/g > 0 is the ratio of the copolymer stiffness to the pinning stiffness, lam = (1 + 2r − s)/(2r) is the decay factor per stripe, and s = √(1 + 4r) is an abbreviation.
-/

open Real

namespace DecayOfDomainDisplacementsInA

/-- The decay factor lam satisfies r·lam² + r = (1 + 2r)·lam. This is the balance of forces on a domain above a correctly placed stripe when the displacements change by the factor lam from one domain to the next. -/
theorem decay_factor_satisfies_force_balance (r s lam : ℝ) (hr : 0 < r) (es : s = √(1 + 4 * r))
    (elam : lam = (1 + 2 * r - s) / (2 * r)) :
    r * lam ^ 2 + r = (1 + 2 * r) * lam := by
  subst elam es
  grind

/-- For a nonzero decay factor lam, the difference between its reciprocal and lam itself is s/r. -/
theorem inverse_decay_factor_sub_decay_factor (r s lam : ℝ) (hr : 0 < r) (hne : lam ≠ 0) (es : s = √(1 + 4 * r))
    (elam : lam = (1 + 2 * r - s) / (2 * r)) :
    1 / lam - lam = s / r := by
  subst elam es
  grind

end DecayOfDomainDisplacementsInA
